import Mathlib

/-!
# Charge response and RPA energies of the half-filled Hubbard dimer

Two electrons occupy a Hubbard dimer with hopping t>0, on-site repulsion U>0 and orbital gap d=2t. The symbol x is U, and y is the charge imbalance n₁−n₂, treated as a number, so the site occupations are 1±y/2. At imaginary frequency iw, the imbalance's noninteracting response is χ₀=−4d/(w²+d²). The coupling strength l scales the interaction: an imbalance induces a potential l·f times that imbalance, with frequency-independent kernel f (U/2 in the direct random-phase approximation, dRPA; U/4 with exact exchange). The charge oscillation frequency is Ω=√(d(d+4lf)).

With z=√(1+U/t), so that U/t=z²−1, the total energies are taken as given: E/t=z−3 in dRPA, and E/t=U/(4t)+z/2−5/2 with second-order screened exchange added (RPA+SOSEX). The exact ground-state energy is the lower root of the characteristic polynomial Π(E)=E²−UE−4t².
-/

open Real

namespace ChargeResponseAndRpaEnergiesOf

/-- For site occupations n₁ = 1 + y/2 and n₂ = 1 − y/2, the on-site interaction (x/2)·Σ nᵢ(nᵢ − 1) equals x·y²/4. -/
theorem interaction_eq_quarter_repulsion_mul_imbalance_sq (x y : ℝ) (hx : 0 < x) :
    x / 2 * ((1 + y / 2) * (y / 2) + (1 - y / 2) * ((-y) / 2)) = x * y ^ 2 / 4 := by
  ring

/-- For positive d, f, w and l, the interacting charge response χ₀/(1 − l·f·χ₀) equals −4d/(w² + Ω²), with Ω² = d(d + 4lf). -/
theorem dyson_response_closed_form (d f w l : ℝ) (hd : 0 < d) (hf : 0 < f) (hw : 0 < w) (hl : 0 < l) :
    (-4) * d / (w ^ 2 + d ^ 2) / (1 + l * f * 4 * d / (w ^ 2 + d ^ 2)) = (-4) * d / (w ^ 2 + d * (d + 4 * l * f)) := by
  field_simp
  ring

/-- For positive d, f and l, the derivative of the charge oscillation frequency Ω with respect to the coupling strength l, divided by 2f, equals d/Ω. -/
theorem frequency_deriv_div_twice_kernel_eq_gap_div_frequency (d f l : ℝ) (hd : 0 < d) (hf : 0 < f) (hl : 0 < l) :
    deriv (fun l ↦ √(d * (d + 4 * l * f))) l / (2 * f) = d / √(d * (d + 4 * l * f)) := by
  have hder : HasDerivAt (fun l ↦ √(d * (d + 4 * l * f))) _ l :=
    (((((hasDerivAt_id' _).const_mul 4).mul_const f).const_add d).const_mul d).sqrt (by positivity)
  rw [hder.deriv]
  field_simp
  ring

/-- With U/t = z² − 1, the RPA+SOSEX total energy in units of t, U/(4t) + z/2 − 5/2, equals (z² + 2z − 11)/4. -/
theorem sosex_total_energy_as_quadratic_in_z (z : ℝ) (hz : 0 < z) :
    (z ^ 2 - 1) / 4 + z / 2 - 5 / 2 = (z ^ 2 + 2 * z - 11) / 4 := by
  ring

/-- At the dRPA total energy E = t(z − 3), with U = t(z² − 1), the characteristic polynomial factors as Π(E)/t² = −(z − 1)²(z − 2). -/
theorem characteristic_polynomial_at_drpa_energy_factors (z : ℝ) (hz : 0 < z) :
    (z - 3) ^ 2 - (z ^ 2 - 1) * (z - 3) - 4 = (-(z - 1) ^ 2) * (z - 2) := by
  ring

end ChargeResponseAndRpaEnergiesOf
